import Mathlib

/-!
# Anisotropic etch fronts: the polar plot of the inverse rate and a rod with a threefold rate

An etch front bounds the cross-section of a long prism. It advances along its normal n = (cos th, sin th), pointing into the solid, at a rate depending only on the orientation th; its tangent is t = (−sin th, cos th).

The first two theorems use the example rate Rg = 6 + pa·cos th + qa·sin(2·th), with positive amplitudes pa, qa, and Rg1 = dRg/dth. (Vx, Vy) = Rg·n + Rg1·t is the velocity of an element of fixed orientation; n/Rg traces the polar plot of 1/Rg.

The last two concern a circular rod of initial radius r₀ etched at the model rate R = R₀(1 − es·cos(3·th)), with mean rate R₀ and anisotropy es; fm1 = d(R/R₀)/dth. There, at time τ, pa = r₀ − R₀τ and qa = es·R₀τ.
-/

open Real

namespace AnisotropicEtchFrontsThePolarPlot

/-- For the example rate, where Rg ≠ 0, the x coordinate cos th / Rg of the polar plot of 1/Rg has the derivative (−Rg·sin th − Rg1·cos th)/Rg² with respect to th. This is the x component of (Rg·t − Rg1·n)/Rg². -/
theorem polar_plot_tangent_x_component_for_example_rate (th pa qa Rg Rg1 : ℝ) (hpa : 0 < pa) (hqa : 0 < qa)
    (hne : 6 + pa * cos th + qa * sin (2 * th) ≠ 0) (hne1 : Rg ^ 2 ≠ 0)
    (eRg : Rg = 6 + pa * cos th + qa * sin (2 * th))
    (eRg1 : Rg1 = deriv (fun th ↦ 6 + pa * cos th + qa * sin (2 * th)) th) :
    deriv (fun th ↦ cos th / (6 + pa * cos th + qa * sin (2 * th))) th = ((-Rg) * sin th - Rg1 * cos th) / Rg ^ 2 := by
  subst eRg1 eRg
  have hder1 : HasDerivAt (fun th ↦ cos th / (6 + pa * cos th + qa * sin (2 * th))) _ th :=
    (hasDerivAt_id' _).cos.fun_div ((((hasDerivAt_id' _).cos.const_mul pa).const_add 6).fun_add (((hasDerivAt_id' _).const_mul 2).sin.const_mul qa)) hne
  have hder2 : HasDerivAt (fun th ↦ 6 + pa * cos th + qa * sin (2 * th)) _ th :=
    (((hasDerivAt_id' _).cos.const_mul pa).const_add 6).fun_add (((hasDerivAt_id' _).const_mul 2).sin.const_mul qa)
  rw [hder1.deriv, hder2.deriv]
  ring

/-- For the example rate, where Rg ≠ 0, the velocity (Vx, Vy) is perpendicular to the tangent vector d(n/Rg)/dth of the polar plot of 1/Rg at the same orientation. -/
theorem element_velocity_perpendicular_to_polar_plot_for_example_rate (th pa qa Rg Rg1 Vx Vy : ℝ) (hpa : 0 < pa) (hqa : 0 < qa)
    (hne : 6 + pa * cos th + qa * sin (2 * th) ≠ 0)
    (eRg : Rg = 6 + pa * cos th + qa * sin (2 * th))
    (eRg1 : Rg1 = deriv (fun th ↦ 6 + pa * cos th + qa * sin (2 * th)) th)
    (eVx : Vx = Rg * cos th - Rg1 * sin th) (eVy : Vy = Rg * sin th + Rg1 * cos th) :
    Vx * deriv (fun th ↦ cos th / (6 + pa * cos th + qa * sin (2 * th))) th = (-Vy) * deriv (fun th ↦ sin th / (6 + pa * cos th + qa * sin (2 * th))) th := by
  subst eVy eVx eRg1 eRg
  have hder1 : HasDerivAt (fun th ↦ 6 + pa * cos th + qa * sin (2 * th)) _ th :=
    (((hasDerivAt_id' _).cos.const_mul pa).const_add 6).fun_add (((hasDerivAt_id' _).const_mul 2).sin.const_mul qa)
  have hder2 : HasDerivAt (fun th ↦ cos th / (6 + pa * cos th + qa * sin (2 * th))) _ th :=
    (hasDerivAt_id' _).cos.fun_div ((((hasDerivAt_id' _).cos.const_mul pa).const_add 6).fun_add (((hasDerivAt_id' _).const_mul 2).sin.const_mul qa)) hne
  have hder3 : HasDerivAt (fun th ↦ sin th / (6 + pa * cos th + qa * sin (2 * th))) _ th :=
    (hasDerivAt_id' _).sin.fun_div ((((hasDerivAt_id' _).cos.const_mul pa).const_add 6).fun_add (((hasDerivAt_id' _).const_mul 2).sin.const_mul qa)) hne
  rw [hder1.deriv, hder2.deriv, hder3.deriv]
  ring

/-- The threefold rate divided by its mean, 1 − es·cos(3·th), has the derivative 3·es·sin(3·th) with respect to the orientation th. -/
theorem derivative_of_normalized_threefold_rate (th es fm1 : ℝ) (hes : 0 < es) (efm1 : fm1 = deriv (fun th ↦ 1 - es * cos (3 * th)) th) :
    fm1 = 3 * es * sin (3 * th) := by
  subst efm1
  have hder : HasDerivAt (fun th ↦ 1 - es * cos (3 * th)) _ th :=
    (((hasDerivAt_id' _).const_mul 3).cos.const_mul es).const_sub 1
  rw [hder.deriv]
  ring

/-- For positive pa and qa, the product of pa + qa·cos(3·th), the distance from the rod axis to an element's tangent line, and pa − 8·qa·cos(3·th), its radius of curvature, expands to pa² − 7·pa·qa·cos(3·th) − 8·qa²·cos²(3·th). -/
theorem rod_area_integrand_expansion (th pa qa : ℝ) (hpa : 0 < pa) (hqa : 0 < qa) :
    (pa + qa * cos (3 * th)) * (pa - 8 * qa * cos (3 * th)) = pa ^ 2 - 7 * pa * qa * cos (3 * th) - 8 * qa ^ 2 * (cos (3 * th)) ^ 2 := by
  ring

end AnisotropicEtchFrontsThePolarPlot
